import Mathlib

/-!
# Two algebraic steps in bounding the remainder of the proton susceptibility series

Collisionless, unmagnetised Maxwellian protons of mass m and temperature T respond to a weak longitudinal field with wavenumber k and growth rate s > 0. Their susceptibility has a divergent series in 1/x, where x = ms²/(2k²k_BT). The integration variable is w = mv²/(2k_BT), with v the velocity along the field. The remainder after N terms equals the first omitted term times θ_N, the average of x/(x + w) over the gamma density in w with mean and variance N + 3/2.

The theorems are algebraic steps in bounding θ_N. In the first, b is the mean N + 3/2. In the second, b is instead the offset N + 3/2 − x at the index N of the least term, so x/(2x + b) is the lower bound x/(x + N + 3/2) on θ_N. Both assume that all their variables are positive.
-/

open Real

namespace TwoAlgebraicStepsInBoundingThe

/-- For positive x, w and b, the quantity x/(x + w) equals its value at w = b, minus the linear term x(w − b)/(x + b)², plus (w − b)²/(x + b)² times x/(x + w) itself. -/
theorem remainder_integrand_expansion_about_mean (x w b : ℝ) (hx : 0 < x) (hw : 0 < w) (hb : 0 < b) :
    x / (x + w) = x / (x + b) - x * (w - b) / (x + b) ^ 2 + (w - b) ^ 2 / (x + b) ^ 2 * x / (x + w) := by
  field_simp
  ring

/-- For positive x and a positive offset b, the expression x/(2x + b) for the lower bound on θ_N equals 1/2 minus b/(4x + 2b). -/
theorem remainder_lower_bound_eq_half_minus_offset_term (x b : ℝ) (hx : 0 < x) (hb : 0 < b) :
    x / (2 * x + b) = 1 / 2 - b / (4 * x + 2 * b) := by
  field_simp
  ring

end TwoAlgebraicStepsInBoundingThe
